import Mathlib

/-!
# Synergy in atomic layer etching: surface binding energy and ion dose

A cycle of atomic layer etching consists of a modification step and an ion step. The synergy S is the fraction of the cycle's removal that the two steps alone do not account for. Modification alone removes nothing. F ions per area, each of energy ee, remove F·Y atoms per area from the unmodified solid, and the full cycle removes G + F·Y. The sputter yield is Y = A(√ee − √(qq·uu)) for surface binding energies uu below the edge ee/qq and zero from there on, with positive constants A and qq. The theorems use gg = F·A/G, kk = gg·√ee and xx = √(uu·qq/ee). In the dose model, ions remove modified atoms with the cross-section σ, so that G = n₀(1 − exp(−ww)), where ww = σ·F and n₀ is the initial areal density of modified atoms.
-/

open Real

namespace SynergyInAtomicLayerEtchingSurface

/-- The linear law kk(1 − xx²)/2 for the missing synergy differs from 1 − S, with S given by the below-edge formula, by the relative error (1 − xx)(kk(1 + xx) − 1)/2. -/
theorem relative_error_of_linear_law_for_missing_synergy (xx kk : ℝ) (hxx : 0 < xx) (hkk : 0 < kk) (hne : 1 - 1 / (1 + kk * (1 - xx)) ≠ 0)
    (hne1 : 1 + kk * (1 - xx) ≠ 0) :
    kk * (1 - xx ^ 2) / 2 / (1 - 1 / (1 + kk * (1 - xx))) - 1 = (1 - xx) * (kk * (1 + xx) - 1) / 2 := by
  grind

/-- At the edge uu = ee/qq, the below-edge formula for the synergy has the slope gg·qq/(2√ee) with respect to the surface binding energy. -/
theorem slope_of_below_edge_synergy_at_edge (gg ee qq : ℝ) (hgg : 0 < gg) (hee : 0 < ee) (hqq : 0 < qq)
    (hne : 1 + gg * (√ee - √(qq * (ee / qq))) ≠ 0) :
    deriv (fun uu ↦ 1 / (1 + gg * (√ee - √(qq * uu)))) (ee / qq) = gg * qq / (2 * √ee) := by
  have hder : HasDerivAt (fun uu ↦ 1 / (1 + gg * (√ee - √(qq * uu)))) _ (ee / qq) :=
    (hasDerivAt_const _ 1).fun_div ((((((hasDerivAt_id' _).const_mul qq).sqrt (by positivity)).const_sub (√ee)).const_mul gg).const_add 1) (by positivity)
  rw [hder.deriv]
  field_simp
  ring

/-- The dose factor ww/(1 − exp(−ww)), to which 1/S − 1 is proportional at fixed Y, n₀ and σ, has the derivative (1 − (1 + ww)exp(−ww))/(1 − exp(−ww))² with respect to ww. -/
theorem deriv_of_dose_factor (ww : ℝ) (hww : 0 < ww) (hne : 1 - exp (-ww) ≠ 0) (hne1 : (1 - exp (-ww)) ^ 2 ≠ 0) :
    deriv (fun ww ↦ ww / (1 - exp (-ww))) ww = (1 - (1 + ww) * exp (-ww)) / (1 - exp (-ww)) ^ 2 := by
  have hder : HasDerivAt (fun ww ↦ ww / (1 - exp (-ww))) _ ww :=
    (hasDerivAt_id' _).fun_div ((hasDerivAt_id' _).fun_neg.exp.const_sub 1) hne
  rw [hder.deriv]
  ring

end SynergyInAtomicLayerEtchingSurface
